import Mathlib

/-!
# CARS line shape with a non-resonant background

In coherent anti-Stokes Raman scattering (CARS), undepleted pump and Stokes plane waves drive an anti-Stokes wave, without absorption or anti-Stokes input. The susceptibility is χ = χ_NR + A/(x − i·GG), with a real, constant background χ_NR > 0 and A > 0. Here x is the vibrational angular frequency minus the pump–Stokes difference in angular frequency, GG is the half width of the resonance in angular frequency, and aa = A/χ_NR. The normalized line shape, called shape, is the anti-Stokes intensity divided by its value for A = 0. The distance in x between its maximum and minimum is ss. In the intensity prefactor, e0 is the vacuum permittivity, vv the vacuum speed of light, wa the anti-Stokes angular frequency, and n1, n2 and n3 are the refractive indices at the anti-Stokes, pump and Stokes frequencies.
-/

open Real

namespace CarsLineShapeWithANon

/-- The factors from the anti-Stokes field amplitude and from the conversion between field amplitudes and intensities multiply to wa²/(e0²·vv⁴·n1·n2²·n3). -/
theorem anti_stokes_intensity_prefactor (e0 n1 n2 n3 vv wa : ℝ) (he0 : 0 < e0) (hn1 : 0 < n1) (hn2 : 0 < n2) (hn3 : 0 < n3)
    (hvv : 0 < vv) (hwa : 0 < wa) :
    n1 * e0 * vv / 2 * (wa / (2 * n1 * vv)) ^ 2 * (2 / (e0 * vv * n2)) ^ 2 * (2 / (e0 * vv * n3)) = wa ^ 2 / (e0 ^ 2 * vv ^ 4 * n1 * n2 ^ 2 * n3) := by
  field_simp

/-- The normalized line shape, written as a single quotient, equals the background value 1 plus a term with numerator 2·aa·x + aa² and denominator x² + GG². -/
theorem line_shape_eq_background_plus_deviation (x aa GG shape : ℝ) (haa : 0 < aa) (hGG : 0 < GG) (hne : x ^ 2 + GG ^ 2 ≠ 0)
    (eshape : shape = 1 + (2 * aa * x + aa ^ 2) / (x ^ 2 + GG ^ 2)) :
    ((x + aa) ^ 2 + GG ^ 2) / (x ^ 2 + GG ^ 2) = shape := by
  subst eshape
  field_simp
  ring

/-- The derivative of the normalized line shape with respect to the detuning x is −2·aa·(x² + aa·x − GG²)/(x² + GG²)². -/
theorem deriv_line_shape_wrt_detuning (x aa GG : ℝ) (haa : 0 < aa) (hGG : 0 < GG) (hne : x ^ 2 + GG ^ 2 ≠ 0)
    (hne1 : (x ^ 2 + GG ^ 2) ^ 2 ≠ 0) :
    deriv (fun x ↦ 1 + (2 * aa * x + aa ^ 2) / (x ^ 2 + GG ^ 2)) x = (-2) * aa * (x ^ 2 + aa * x - GG ^ 2) / (x ^ 2 + GG ^ 2) ^ 2 := by
  have hder : HasDerivAt (fun x ↦ 1 + (2 * aa * x + aa ^ 2) / (x ^ 2 + GG ^ 2)) _ x :=
    ((((hasDerivAt_id' _).const_mul (2 * aa)).add_const (aa ^ 2)).fun_div (((hasDerivAt_id' _).fun_pow 2).add_const (GG ^ 2)) hne).const_add 1
  rw [hder.deriv]
  ring

/-- The difference between the expressions for the maximum height, ((ss + aa)/(2·GG))², and the minimum height, ((ss − aa)/(2·GG))², is aa·ss/GG². -/
theorem peak_dip_height_difference (aa GG ss : ℝ) (haa : 0 < aa) (hGG : 0 < GG) (ess : ss = √(aa ^ 2 + 4 * GG ^ 2)) :
    ((ss + aa) / (2 * GG)) ^ 2 - ((ss - aa) / (2 * GG)) ^ 2 = aa * ss / GG ^ 2 := by
  subst ess
  ring

end CarsLineShapeWithANon
